import Mathlib

/-!
# Algebraic steps in the Friar correction to the nuclear size shift of an ns level

An electron of reduced mass mm = μ obeys the Schrödinger equation around a static spherical nucleus of charge Ze, with ħ = c = 1, za = Zα and Bohr radius a = 1/(za·mm). The ns level, nn = n, has point-nucleus probability density ψ₀² = (za·mm)³/(π·nn³) at the origin. Its size shift is taken through third order in r_N/a ≪ 1, where r_N is the rms charge radius. The normalized charge density has moments m2 = ⟨r²⟩ = r_N² and m3 = ⟨r³⟩, third Zemach moment mz (the third moment of its self-convolution), and form factor ff = F(q) at wave number q. Premises are the Fourier transforms 2μ/q² of the short-distance Green function and 4πZα(1 − F)/q² of the potential's deviation from −Zα/r. For an exponential density, F = 1/(1 + x²)² with x = q·r_N/√12. All variables are assumed positive.
-/

open Real

namespace AlgebraicStepsInTheFriarCorrection

/-- Minus the product of the radial momentum-space weight 4πq²/(2π)³, the Green function 2μ/q² and the squared transform of the perturbing potential equals −16μ(Zα)²(1 − F)²/q⁴. This is the integrand over q of the leading second-order shift, divided by ψ₀². -/
theorem second_order_shift_integrand (q za mm ff : ℝ) (hq : 0 < q) (hza : 0 < za) (hmm : 0 < mm) (hff : 0 < ff) :
    (-(4 * π * q ^ 2 / (2 * π) ^ 3)) * (2 * mm / q ^ 2) * (4 * π * za * (1 - ff) / q ^ 2) ^ 2 = (-16) * mm * za ^ 2 * (1 - ff) ^ 2 / q ^ 4 := by
  field_simp
  ring

/-- The bracket F² − 1 + q²⟨r²⟩/3 in the integrand of the third Zemach moment, minus twice the bracket F − 1 + q²⟨r²⟩/6 in the integrand of ⟨r³⟩, equals (1 − F)². -/
theorem zemach_bracket_minus_twice_third_moment_bracket (q m2 ff : ℝ) (hq : 0 < q) (hm2 : 0 < m2) (hff : 0 < ff) :
    ff ^ 2 - 1 + q ^ 2 * m2 / 3 - 2 * (ff - 1 + q ^ 2 * m2 / 6) = (1 - ff) ^ 2 := by
  ring

/-- The first-order shift ψ₀²(2πZα/3)(⟨r²⟩ − ⟨r³⟩/a) and the second-order shift −16μ(Zα)²ψ₀²(π/48)(mz − 2⟨r³⟩) add up to the leading size shift 2(Zα)⁴μ³⟨r²⟩/(3n³) plus Friar's correction −(Zα)⁵μ⁴·mz/(3n³). The moment ⟨r³⟩ cancels. -/
theorem first_and_second_order_sum_to_size_shift_and_friar_term (za mm nn m2 m3 mz : ℝ) (hza : 0 < za) (hmm : 0 < mm) (hnn : 0 < nn) (hm2 : 0 < m2)
    (hm3 : 0 < m3) (hmz : 0 < mz) :
    (za * mm) ^ 3 / (π * nn ^ 3) * (2 * π * za / 3 * (m2 - m3 * za * mm) - 16 * mm * za ^ 2 * (π / 48) * (mz - 2 * m3)) = 2 * za ^ 4 * mm ^ 3 * m2 / (3 * nn ^ 3) - za ^ 5 * mm ^ 4 * mz / (3 * nn ^ 3) := by
  field_simp
  ring

/-- For the exponential charge density, the dimensionless integrand (F² − 1 + 4x²)/x⁴ of the third Zemach moment equals (10 + 20x² + 15x⁴ + 4x⁶)/(1 + x²)⁴. -/
theorem exponential_profile_zemach_integrand (x : ℝ) (hx : 0 < x) :
    (1 / (1 + x ^ 2) ^ 4 - 1 + 4 * x ^ 2) / x ^ 4 = (10 + 20 * x ^ 2 + 15 * x ^ 4 + 4 * x ^ 6) / (1 + x ^ 2) ^ 4 := by
  field_simp
  ring

end AlgebraicStepsInTheFriarCorrection
